import Mathlib

/-!
# Swing and transconductance of a field-driven tunnel transistor

At fixed drain bias, the current of a tunnel transistor is modelled as I = a·exp(−b/v). Here v > 0 is the gate drive, measured from the gate voltage at which the junction field vanishes, a is a constant positive current and b is a constant positive voltage.

The point swing, dv/d(log₁₀ I) = ln 10·I/(dI/dv), is the gate voltage per decade of current. The benchmark is the steepest Boltzmann current, proportional to exp(v/vt), where vt = kT/q is the thermal voltage. The tunnel current's swing equals the benchmark's at the crossing voltage V× = √(b·vt), where the current is I× = a·exp(−l), with l = √(b/vt). The relative offset d from the crossing is defined by v = V×(1 + d). The gate drives of an off state and an on state are v1 and v2. In the theorems, log is the natural logarithm.
-/

open Real

namespace SwingAndTransconductanceOfAField

/-- The Boltzmann current exp(v/vt) has the point swing ln 10·vt, the thermal limit. -/
theorem boltzmann_swing_eq_thermal_limit (v vt : ℝ) (hv : 0 < v) (hvt : 0 < vt) (hne : deriv (fun v ↦ exp (v / vt)) v ≠ 0) :
    log 10 * exp (v / vt) / deriv (fun v ↦ exp (v / vt)) v = log 10 * vt := by
  have hder : HasDerivAt (fun v ↦ exp (v / vt)) _ v :=
    ((hasDerivAt_id' _).div_const vt).exp
  rw [hder.deriv]
  field_simp

/-- Above the crossing (d > 0), the expression l − l/(1 + d) for ln(I/I×) equals the thermal-line term l·d minus l·d²/(1 + d). -/
theorem log_current_ratio_eq_thermal_line_sub_gap (l d : ℝ) (hl : 0 < l) (hd : 0 < d) :
    l - l / (1 + d) = l * d - l * d ^ 2 / (1 + d) := by
  field_simp
  ring

/-- The transconductance dI/dv of the tunnel current I = a·exp(−b/v) is (a/b)·(b/v)²·exp(−b/v). -/
theorem tunnel_transconductance_formula (v a b : ℝ) (hv : 0 < v) (ha : 0 < a) (hb : 0 < b) :
    deriv (fun v ↦ a * exp ((-b) / v)) v = a / b * (b / v) ^ 2 * exp ((-b) / v) := by
  have hder : HasDerivAt (fun v ↦ a * exp ((-b) / v)) _ v :=
    ((hasDerivAt_const _ (-b)).fun_div (hasDerivAt_id' _) (by positivity)).exp.const_mul a
  rw [hder.deriv]
  field_simp
  ring

/-- Between two distinct positive gate drives v1 and v2, with the change in ln I written as b/v1 − b/v2, the average swing ln 10·(v2 − v1)/(b/v1 − b/v2) equals ln 10·v1·v2/b. -/
theorem average_swing_eq_log_ten_mul_drive_product_div_b (v1 v2 b : ℝ) (hv1 : 0 < v1) (hv2 : 0 < v2) (hb : 0 < b) (hne : b / v1 - b / v2 ≠ 0) :
    log 10 * (v2 - v1) / (b / v1 - b / v2) = log 10 * v1 * v2 / b := by
  grind

end SwingAndTransconductanceOfAField
